import Mathlib

/-!
# Temperature and evaporation yield of a line heat spike

An ion leaves a straight track normal to the flat surface of a target initially at zero temperature. At time t = 0 the heat Q per track length lies on this line, equally at every depth, and no heat leaves through the surface. With constant conductivity k and heat capacity C per volume, the temperature at distance r from the track is T = Q/(4πkt) · exp(−Cr²/(4kt)). The surface emits A·exp(−w/T) atoms per area and time, where A is constant and w is the constant emission energy divided by the Boltzmann constant. The yield is the number of atoms emitted per ion. On the track, w/T = bs·t, with bs = 4πkw/Q. In the numerical example, s is r/√t and Tn is the temperature at r = s√t, in consistent units.
-/

open Real

namespace TemperatureAndEvaporationYieldOfA

/-- For Q = 5, k = 1/2 and C = 2, the line-source temperature formula at distance s√t from the track gives 5/(2πt) · exp(−s²). -/
theorem temperature_at_distance_scaling_with_sqrt_time (t s Tn : ℝ) (ht : 0 < t) (hs : 0 < s) (eTn : Tn = 5 / (2 * π * t) * exp (-s ^ 2)) :
    5 / (4 * π * (1 / 2) * t) * exp ((-2) * (s * √t) ^ 2 / (4 * (1 / 2) * t)) = Tn := by
  subst eTn
  grind

/-- With bs = 4πkw/Q, the yield expression 2πkA/(C·bs²) equals A·Q²/(8πkC·w²). -/
theorem yield_expression_in_terms_of_heat_per_length (w Q k C A bs : ℝ) (hw : 0 < w) (hQ : 0 < Q) (hk : 0 < k) (hC : 0 < C) (hA : 0 < A)
    (ebs : bs = 4 * π * k * w / Q) :
    2 * π * k * A / (C * bs ^ 2) = A * Q ^ 2 / (8 * π * k * C * w ^ 2) := by
  subst ebs
  field_simp
  ring

end TemperatureAndEvaporationYieldOfA
